import Mathlib

/-!
# Stop-layer loss when etching silicon of uneven thickness at uneven rates

Silicon is etched away above a silicon-germanium stop layer. Its thickness spans Ts ± Ds/2, so Ts is the midpoint and Ds the full range. The local silicon etch rate spans rs(1 ± us), with central rate rs and relative half-range us, physically below 1. The selectivity Ss, the silicon rate divided by the stop rate, is the same everywhere. Each point etches vertically and independently at constant rates, the stop is not perforated, and etching ends when the last silicon clears.

A point of thickness hloc and silicon rate rloc clears at time hloc/rloc; by a later time t it has lost a stop thickness (rloc·t − hloc)/Ss. The latest possible clearing time is t_c = (Ts + Ds/2)/(rs(1 − us)). The worst-case stop loss, that of a thinnest, fastest point etched until t_c, is L = (2·us·Ts + Ds)/(Ss(1 − us)).
-/

open Real

namespace StopLayerLossWhenEtchingSilicon

/-- The numerator of the worst-case stop loss, the greatest thickness times (1 + us) minus the least thickness times (1 − us), equals 2·us·Ts + Ds. -/
theorem worst_case_loss_numerator (Ts Ds us : ℝ) (hTs : 0 < Ts) (hDs : 0 < Ds) (hus : 0 < us) :
    (Ts + Ds / 2) * (1 + us) - (Ts - Ds / 2) * (1 - us) = 2 * us * Ts + Ds := by
  ring

/-- The worst-case loss L minus the local stop loss at time t_c equals the sum of two terms, divided by Ss: t_c times the amount by which rloc falls short of the fastest rate, and the amount by which hloc exceeds the least thickness. -/
theorem worst_case_minus_local_loss_eq_rate_and_thickness_margins (Ts Ds rs Ss hloc rloc us : ℝ) (hTs : 0 < Ts) (hDs : 0 < Ds) (hrs : 0 < rs)
    (hSs : 0 < Ss) (hhloc : 0 < hloc) (hrloc : 0 < rloc) (hus : 0 < us)
    (hne : Ss * (1 - us) ≠ 0) (hne1 : rs * (1 - us) ≠ 0) :
    (2 * us * Ts + Ds) / (Ss * (1 - us)) - (rloc * (Ts + Ds / 2) / (rs * (1 - us)) - hloc) / Ss = ((rs * (1 + us) - rloc) * (Ts + Ds / 2) / (rs * (1 - us)) + hloc - (Ts - Ds / 2)) / Ss := by
  grind

/-- The clearing time of a region with the least thickness and slowest rate, minus that of a region with the greatest thickness and fastest rate, equals (2·us·Ts − Ds)/(rs(1 − us²)). -/
theorem thin_slow_minus_thick_fast_clearing_time (Ts Ds rs us : ℝ) (hTs : 0 < Ts) (hDs : 0 < Ds) (hrs : 0 < rs) (hus : 0 < us)
    (hne : rs * (1 - us) ≠ 0) (hne1 : rs * (1 - us ^ 2) ≠ 0) :
    (Ts - Ds / 2) / (rs * (1 - us)) - (Ts + Ds / 2) / (rs * (1 + us)) = (2 * us * Ts - Ds) / (rs * (1 - us ^ 2)) := by
  grind

end StopLayerLossWhenEtchingSilicon
